import Mathlib

/-!
# Power of a single-mode spin-torque auto-oscillator

A single magnetic mode in a microdisc is driven by a current whose spin Hall torque opposes damping. Its power p is the squared modulus of its complex amplitude, scaled to lie between 0 and 1. The amplitude is lost at the rate g(1 + q·p) and gained at the rate g·v·(1 − p), so the power obeys dp/dt = 2·g·p·(v(1 − p) − (1 + q·p)).

Here g is the amplitude loss rate at zero power, q the coefficient of the nonlinear loss, and v the current divided by the threshold current. Above threshold, d = v − 1. The initial power is r, and t is the time. The power at time t is pt above threshold and pc at threshold (v = 1). In the last theorem, x is the power as a variable.
-/

open Real

namespace PowerOfASingleModeSpin

/-- Above threshold, the explicit expression for the power as a function of time satisfies the rate equation with v = 1 + d. -/
theorem power_above_threshold_satisfies_rate_equation (g d q r t pt : ℝ) (hg : 0 < g) (hd : 0 < d) (hq : 0 < q) (hr : 0 < r) (ht : 0 < t)
    (hne : (1 + d + q) / d + (1 / r - (1 + d + q) / d) * exp ((-2) * g * d * t) ≠ 0)
    (ept : pt = 1 / ((1 + d + q) / d + (1 / r - (1 + d + q) / d) * exp ((-2) * g * d * t))) :
    deriv (fun t ↦ 1 / ((1 + d + q) / d + (1 / r - (1 + d + q) / d) * exp ((-2) * g * d * t))) t = 2 * g * pt * ((1 + d) * (1 - pt) - (1 + q * pt)) := by
  subst ept
  have hder : HasDerivAt (fun t ↦ 1 / ((1 + d + q) / d + (1 / r - (1 + d + q) / d) * exp ((-2) * g * d * t))) _ t :=
    (hasDerivAt_const _ 1).fun_div ((((hasDerivAt_id' _).const_mul ((-2) * g * d)).exp.const_mul (1 / r - (1 + d + q) / d)).const_add ((1 + d + q) / d)) hne
  rw [hder.deriv]
  grind

/-- At time zero, the expression for the power above threshold equals the initial power r. -/
theorem power_above_threshold_at_time_zero (g d q r : ℝ) (hg : 0 < g) (hd : 0 < d) (hq : 0 < q) (hr : 0 < r)
    (hne : (1 + d + q) / d + (1 / r - (1 + d + q) / d) * exp ((-2) * g * d * 0) ≠ 0) :
    1 / ((1 + d + q) / d + (1 / r - (1 + d + q) / d) * exp ((-2) * g * d * 0)) = r := by
  norm_num

/-- At the threshold current, the power 1/(1/r + 2·g·(1 + q)·t) satisfies the rate equation with v = 1. -/
theorem power_at_threshold_satisfies_rate_equation (g q r t pc : ℝ) (hg : 0 < g) (hq : 0 < q) (hr : 0 < r) (ht : 0 < t)
    (epc : pc = 1 / (1 / r + 2 * g * (1 + q) * t)) :
    deriv (fun t ↦ 1 / (1 / r + 2 * g * (1 + q) * t)) t = 2 * g * pc * (1 - pc - (1 + q * pc)) := by
  subst epc
  have hder : HasDerivAt (fun t ↦ 1 / (1 / r + 2 * g * (1 + q) * t)) _ t :=
    (hasDerivAt_const _ 1).fun_div (((hasDerivAt_id' _).const_mul (2 * g * (1 + q))).const_add (1 / r)) (by positivity)
  rw [hder.deriv]
  field_simp
  ring

/-- The derivative of the rate of change of the power with respect to the power, taken at the stationary value (v − 1)/(v + q), is −2·g·(v − 1). -/
theorem slope_of_power_rate_at_stationary_power (g q v : ℝ) (hg : 0 < g) (hq : 0 < q) (hv : 0 < v) :
    deriv (fun x ↦ 2 * g * x * (v * (1 - x) - (1 + q * x))) ((v - 1) / (v + q)) = (-2) * g * (v - 1) := by
  have hder : HasDerivAt (fun x ↦ 2 * g * x * (v * (1 - x) - (1 + q * x))) _ ((v - 1) / (v + q)) :=
    ((hasDerivAt_id' _).const_mul (2 * g)).fun_mul ((((hasDerivAt_id' _).const_sub 1).const_mul v).fun_sub (((hasDerivAt_id' _).const_mul q).const_add 1))
  rw [hder.deriv]
  field_simp
  ring

end PowerOfASingleModeSpin
